import Mathlib

/-!
# Residue-free bromine etching of manganese in silicon: halide pressure ratios and the surface layer

Bromine etches a silicon (A)–manganese (B) alloy, without bulk diffusion, to ideal gases SiBr₄ and MnBr₂. xs is the bulk manganese atom fraction, pa1 the SiBr₄ surface pressure, ps1 the MnBr₂ saturation pressure, and ss = ps1/pa1. Atom fluxes are nuA·bA and nuB·bB times the respective surface pressure over kT (nuA, nuB: alloy atoms per molecule; bA, bB: transport coefficients). Steady residue-free etching removes both elements in bulk proportion.

KA, KB are the equilibrium constants of Si + 2Br₂ ⇌ SiBr₄ and Mn + Br₂ ⇌ MnBr₂, aA, aB the surface activities, pX the surface Br₂ pressure, pstd the standard pressure. Changing manganese's reference state multiplies aB by cs.

A start-up model (one atom per molecule, equal transport coefficients) assumes a well-mixed surface layer with manganese fraction ys and MnBr₂/SiBr₄ pressure ratio gs·ys/(1−ys), where gs is manganese's constant activity coefficient.
-/

open Real

namespace ResidueFreeBromineEtchingOfManganese

/-- The ratio of the mass-action expressions for the MnBr₂ and SiBr₄ pressures equals the surface activity ratio aB/aA times the factor KB·pstd/(KA·pX). -/
theorem mass_action_halide_pressure_ratio (KA KB pX pstd aA aB : ℝ) (hKA : 0 < KA) (hKB : 0 < KB) (hpX : 0 < pX) (hpstd : 0 < pstd)
    (haA : 0 < aA) (haB : 0 < aB) :
    KB * aB * (pX / pstd) / (KA * aA * (pX / pstd) ^ 2) = KB * pstd / (KA * pX) * (aB / aA) := by
  field_simp

/-- Multiplying the manganese activity by cs and dividing KB by cs, as a change of reference state does, leaves the mass-action pressure ratio unchanged. -/
theorem pressure_ratio_independent_of_reference_state (cs KA KB pX pstd aA aB : ℝ) (hcs : 0 < cs) (hKA : 0 < KA) (hKB : 0 < KB) (hpX : 0 < pX)
    (hpstd : 0 < pstd) (haA : 0 < aA) (haB : 0 < aB) :
    KB / cs * pstd / (KA * pX) * (cs * aB) / aA = KB * pstd / (KA * pX) * aB / aA := by
  field_simp

/-- At the manganese fraction x = nuB·bB·ps1/(nuA·bA·pa1 + nuB·bB·ps1), the atom ratio x/(1 − x) equals (nuB·bB/(nuA·bA))·ps1/pa1, the manganese-to-silicon flux ratio for a vapour saturated with MnBr₂. -/
theorem limiting_composition_matches_saturated_flux_ratio (nuA nuB bA bB pa1 ps1 : ℝ) (hnuA : 0 < nuA) (hnuB : 0 < nuB) (hbA : 0 < bA)
    (hbB : 0 < bB) (hpa1 : 0 < pa1) (hps1 : 0 < ps1)
    (hne : 1 - nuB * bB * ps1 / (nuA * bA * pa1 + nuB * bB * ps1) ≠ 0) :
    nuB * bB * ps1 / (nuA * bA * pa1 + nuB * bB * ps1) / (1 - nuB * bB * ps1 / (nuA * bA * pa1 + nuB * bB * ps1)) = nuB * bB / (nuA * bA) * ps1 / pa1 := by
  field_simp
  ring

/-- With the start-up model's pressure ratio r = gs·ys/(1 − ys), the manganese fraction r/(1 + r) among the departing atoms equals gs·ys/(1 − (1 − gs)·ys). -/
theorem manganese_fraction_of_departing_atoms (ys gs : ℝ) (hys : 0 < ys) (hgs : 0 < gs) (hne : 1 + gs * ys / (1 - ys) ≠ 0)
    (hne1 : 1 - ys ≠ 0) (hne2 : 1 - (1 - gs) * ys ≠ 0) :
    gs * ys / (1 - ys) / (1 + gs * ys / (1 - ys)) = gs * ys / (1 - (1 - gs) * ys) := by
  field_simp
  ring

/-- The manganese fraction xs entering the surface layer minus the fraction leaving it equals D·(y∞ − ys)/(1 − (1 − gs)·ys), where D = gs + (1 − gs)·xs and y∞ = xs/D. -/
theorem surface_layer_manganese_balance_factored (xs ys gs : ℝ) (hxs : 0 < xs) (hys : 0 < ys) (hgs : 0 < gs) (hne : 1 - (1 - gs) * ys ≠ 0)
    (hne1 : gs + (1 - gs) * xs ≠ 0) :
    xs - gs * ys / (1 - (1 - gs) * ys) = (gs + (1 - gs) * xs) * (xs / (gs + (1 - gs) * xs) - ys) / (1 - (1 - gs) * ys) := by
  grind

/-- At the steady layer fraction y∞ = xs/(gs + (1 − gs)·xs), the start-up model's pressure ratio equals the bulk atom ratio xs/(1 − xs), independently of the activity coefficient gs. -/
theorem steady_layer_pressure_ratio_equals_bulk_ratio (xs gs : ℝ) (hxs : 0 < xs) (hgs : 0 < gs) (hne : 1 - xs / (gs + (1 - gs) * xs) ≠ 0)
    (hne1 : gs + (1 - gs) * xs ≠ 0) (hne2 : 1 - xs ≠ 0) :
    gs * (xs / (gs + (1 - gs) * xs)) / (1 - xs / (gs + (1 - gs) * xs)) = xs / (1 - xs) := by
  grind

/-- At the layer fraction ss/(gs + ss), the start-up model's pressure ratio equals ss, its value for a vapour saturated with MnBr₂. -/
theorem vapour_saturated_at_layer_threshold (gs ss : ℝ) (hgs : 0 < gs) (hss : 0 < ss) (hne : 1 - ss / (gs + ss) ≠ 0) :
    gs * (ss / (gs + ss)) / (1 - ss / (gs + ss)) = ss := by
  grind

/-- The denominator 1 − (1 − gs)·ys of the layer's manganese balance equals gs/D + (1 − gs)·(y∞ − ys), where D = gs + (1 − gs)·xs and y∞ = xs/D. -/
theorem layer_balance_denominator_decomposition (xs ys gs : ℝ) (hxs : 0 < xs) (hys : 0 < ys) (hgs : 0 < gs)
    (hne : gs + (1 - gs) * xs ≠ 0) :
    1 - (1 - gs) * ys = gs / (gs + (1 - gs) * xs) + (1 - gs) * (xs / (gs + (1 - gs) * xs) - ys) := by
  field_simp
  ring

end ResidueFreeBromineEtchingOfManganese
